import Mathlib

/-!
# One-loop electron–nucleus contact coefficients: self-energy and vacuum polarization

The setting is one-loop contact operators C·Σᵢδ³(rᵢ) for electrons around an infinitely heavy point nucleus, in atomic units (mc² = 1/α²). Zs is the nuclear charge Z, al the fine-structure constant α, and n the principal quantum number.

The self-energy of a hydrogenic nS level is taken to contain α(Zα)⁴mc²/(πn³)·[Zα·A − (Zα)²·Ls²], where A = π(139/32−2·ln2) and Ls = ln[(Zα)⁻²]. Each term is assumed to be a state-independent coefficient times the density at the nucleus, Z³/(πn³), the second to logarithmic accuracy.

At wave number k, with q = αk, vacuum polarization adds the Uehling potential −4Zα³P(q) to the Coulomb potential −4πZ/k². Here P(q) = ∫₀¹ v²(1−v²/3)/(4+s²q²) dv and s = √(1−v²). The α⁴ vacuum-polarization coefficient is a second-order perturbation integral over wave vectors, with P(0) subtracted. The free Dirac resolvent in a rest spinor is −2/k².
-/

open Real

namespace OneLoopElectronNucleusContactCoefficients

/-- The self-energy term α(Zα)⁴mc²/(πn³)·Zα·A, divided by the hydrogenic density at the nucleus Z³/(πn³), equals α⁴Z²A, independent of n. -/
theorem self_energy_term_div_density_eq_alpha4_coefficient (Zs al n A : ℝ) (hZs : 0 < Zs) (hal : 0 < al) (hn : 0 < n) (hA : 0 < A) :
    al * (Zs * al) ^ 4 / (al ^ 2 * π * n ^ 3) * Zs * al * A / (Zs ^ 3 / (π * n ^ 3)) = al ^ 4 * Zs ^ 2 * A := by
  field_simp

/-- The squared-logarithm self-energy term −α(Zα)⁴mc²/(πn³)·(Zα)²·Ls², divided by the hydrogenic density at the nucleus Z³/(πn³), equals −α⁵Z³·Ls², independent of n. -/
theorem self_energy_log_squared_term_div_density_eq_alpha5_coefficient (Zs al n Ls : ℝ) (hZs : 0 < Zs) (hal : 0 < al) (hn : 0 < n) (hLs : 0 < Ls) :
    al * (Zs * al) ^ 4 / (al ^ 2 * π * n ^ 3) * (Zs * al) ^ 2 * (-1) * Ls ^ 2 / (Zs ^ 3 / (π * n ^ 3)) = (-al ^ 5) * Zs ^ 3 * Ls ^ 2 := by
  field_simp

/-- At k = q/α, the product of the factor 2 for the two vertices, the radial measure 4πk²/(2π)³, the Coulomb potential −4πZ/k², the resolvent −2/k², the Uehling prefactor −4Zα³ and the Jacobian dk/dq = 1/α equals −32α⁴Z²/(πq²). -/
theorem vacuum_polarization_integrand_prefactor (q Zs al : ℝ) (hq : 0 < q) (hZs : 0 < Zs) (hal : 0 < al) :
    2 * 4 * π * (q / al) ^ 2 / (2 * π) ^ 3 * ((-4) * π * Zs / (q / al) ^ 2) * ((-2) / (q / al) ^ 2) * ((-4) * Zs * al ^ 3) / al = (-32) * al ^ 4 * Zs ^ 2 / (π * q ^ 2) := by
  field_simp
  ring

/-- For positive q and s, the factor 1/(4+s²q²) of the Uehling integrand, with its value 1/4 at q = 0 subtracted and the difference divided by q², equals −s²/[4(4+s²q²)]. -/
theorem subtracted_uehling_kernel_div_q_squared (q s : ℝ) (hq : 0 < q) (hs : 0 < s) :
    (1 / (4 + s ^ 2 * q ^ 2) - 1 / 4) / q ^ 2 = (-s ^ 2) / (4 * (4 + s ^ 2 * q ^ 2)) := by
  field_simp
  ring

end OneLoopElectronNucleusContactCoefficients
